import Mathlib

/-!
# Elongation of a void on the floor of a metal line

A metal line under fixed hydrostatic tension sg lies on a rigid, flat dielectric. An empty spherical-cap void sits on a non-adhering circular floor patch of radius a, half the line width. The cap is cut across the line, one half is moved a distance Ls along it, and a cylindrical piece of length Ls and the same radius of curvature bridges the gap, exposing floor that adhered before. gs is the surface energy of the metal, ps the actual angle at the contact line and th the equilibrium contact angle on the adhering floor, both measured through the void in radians. The differentiated function is the energy change due to elongation: metal surface added, plus adhering interface replaced by free dielectric, minus work of the tension (tension times added void volume). Changes of elastic strain energy are left out, and the metal stays bonded to the sidewalls.
-/

open Real

namespace ElongationOfAVoidOnThe

/-- At the tension 2·gs·sin(ps)/a, which holds the pinned cap in equilibrium at angle ps, the derivative of the elongation energy with respect to Ls is 2·a·gs·(cos(ps) − cos(th)). -/
theorem elongation_slope_at_pinned_equilibrium_tension (a gs ps th Ls : ℝ) (ha : 0 < a) (hgs : 0 < gs) (hps : 0 < ps) (hth : 0 < th)
    (hLs : 0 < Ls) (hne : sin ps ≠ 0) (hne1 : (sin ps) ^ 2 ≠ 0) :
    deriv (fun Ls ↦ Ls * (2 * a * gs * ps / sin ps - 2 * a * gs * cos th - 2 * gs * sin ps / a * a ^ 2 * (ps - sin ps * cos ps) / (sin ps) ^ 2)) Ls = 2 * a * gs * (cos ps - cos th) := by
  have hder : HasDerivAt (fun Ls ↦ Ls * (2 * a * gs * ps / sin ps - 2 * a * gs * cos th - 2 * gs * sin ps / a * a ^ 2 * (ps - sin ps * cos ps) / (sin ps) ^ 2)) _ Ls :=
    (hasDerivAt_id' _).mul_const (2 * a * gs * ps / sin ps - 2 * a * gs * cos th - 2 * gs * sin ps / a * a ^ 2 * (ps - sin ps * cos ps) / (sin ps) ^ 2)
  rw [hder.deriv]
  field_simp
  ring

/-- For a void whose actual angle equals th, the derivative of the elongation energy with respect to Ls is the cross-sectional area of the inserted piece times the difference between 2·gs·sin(th)/a and the tension sg. -/
theorem elongation_slope_at_equilibrium_contact_angle (a gs sg th Ls : ℝ) (ha : 0 < a) (hgs : 0 < gs) (hsg : 0 < sg) (hth : 0 < th)
    (hLs : 0 < Ls) (hne : sin th ≠ 0) (hne1 : (sin th) ^ 2 ≠ 0) :
    deriv (fun Ls ↦ Ls * (2 * a * gs * th / sin th - 2 * a * gs * cos th - sg * a ^ 2 * (th - sin th * cos th) / (sin th) ^ 2)) Ls = a ^ 2 * (th - sin th * cos th) / (sin th) ^ 2 * (2 * gs * sin th / a - sg) := by
  have hder : HasDerivAt (fun Ls ↦ Ls * (2 * a * gs * th / sin th - 2 * a * gs * cos th - sg * a ^ 2 * (th - sin th * cos th) / (sin th) ^ 2)) _ Ls :=
    (hasDerivAt_id' _).mul_const (2 * a * gs * th / sin th - 2 * a * gs * cos th - sg * a ^ 2 * (th - sin th * cos th) / (sin th) ^ 2)
  rw [hder.deriv]
  field_simp

end ElongationOfAVoidOnThe
